import Mathlib

/-!
# Eigenvalues of l·s₂ in the spin-orbit term of an sl configuration

Two electrons lie outside closed shells, one in an s orbital and the other in an orbital with angular momentum quantum number l ≥ 1. The second electron has spin s₂ of magnitude 1/2, and its spin-orbit energy is ζ l·s₂, where ζ > 0 is the spin-orbit parameter. Angular momenta are in units of ħ. The orbital angular momentum and s₂ couple to an angular momentum with quantum number j = l + 1/2 or j = l − 1/2. We take as a premise that on a state of given j the operator l·s₂ has the value [j(j+1) − l(l+1) − 3/4]/2, where 3/4 is s₂(s₂+1). The theorems evaluate this expression for the two values of j, without the factor ζ. In them, l is the orbital quantum number, treated as a positive real number.
-/

open Real

namespace EigenvaluesOfLSInThe

/-- For j = l + 1/2, the expression [j(j+1) − l(l+1) − 3/4]/2 for l·s₂ equals l/2. -/
theorem l_dot_s_value_for_j_eq_l_plus_half (l : ℝ) (hl : 0 < l) :
    ((l + 1 / 2) * (l + 3 / 2) - l * (l + 1) - 3 / 4) / 2 = l / 2 := by
  ring

/-- For j = l − 1/2, the expression [j(j+1) − l(l+1) − 3/4]/2 for l·s₂ equals −(l+1)/2. -/
theorem l_dot_s_value_for_j_eq_l_minus_half (l : ℝ) (hl : 0 < l) :
    ((l - 1 / 2) * (l + 1 / 2) - l * (l + 1) - 3 / 4) / 2 = (-(l + 1)) / 2 := by
  ring

end EigenvaluesOfLSInThe
